import Mathlib

/-!
# Dimer share and mean cluster size of an acid that forms dimers and trimers

Free acid of number density h is in equilibrium with dimers and trimers in an isothermal, ideal dilute solution. Their densities are K₂h² and K₃h³, so the total acid density is H = h + 2K₂h² + 3K₃h³. With the density scale a = 1/√(3K₃), the symbols are x = h/a, ep = 2K₂/√(3K₃) and Y3 = H/a = x + ep·x² + x³; x and ep are positive. The shares of all acid that are free, in dimers and in trimers are x/Y3, ep·x²/Y3 and x³/Y3. D3 = x·(dY3/dx)/Y3 = d ln H/d ln h is the cluster size averaged over acid molecules. If a reaction rate is proportional to h, its apparent order in H is 1/D3.
-/

open Real

namespace DimerShareAndMeanClusterSize

/-- The share of acid held in dimers, ep·x²/Y3, equals ep/(ep + x + 1/x). -/
theorem dimer_share_closed_form (x ep Y3 : ℝ) (hx : 0 < x) (hep : 0 < ep) (eY3 : Y3 = x + ep * x ^ 2 + x ^ 3) :
    ep * x ^ 2 / Y3 = ep / (ep + x + 1 / x) := by
  subst eY3
  field_simp
  ring

/-- At scaled free acid density x = 1, the share of acid held in dimers is ep/(2 + ep). -/
theorem dimer_share_at_unit_free_density (ep : ℝ) (hep : 0 < ep) :
    ep * 1 ^ 2 / (1 + ep * 1 ^ 2 + 1 ^ 3) = ep / (2 + ep) := by
  ring

/-- Half the excess of the mean cluster size over one, (D3 − 1)/2, equals the trimer share plus half the dimer share. -/
theorem half_excess_size_eq_trimer_share_add_half_dimer_share (x ep Y3 D3 : ℝ) (hx : 0 < x) (hep : 0 < ep) (eY3 : Y3 = x + ep * x ^ 2 + x ^ 3)
    (eD3 : D3 = x * deriv (fun x ↦ x + ep * x ^ 2 + x ^ 3) x / Y3) :
    (D3 - 1) / 2 = x ^ 3 / Y3 + ep * x ^ 2 / (2 * Y3) := by
  subst eD3 eY3
  have hder : HasDerivAt (fun x ↦ x + ep * x ^ 2 + x ^ 3) _ x :=
    ((hasDerivAt_id' _).fun_add (((hasDerivAt_id' _).fun_pow 2).const_mul ep)).fun_add ((hasDerivAt_id' _).fun_pow 3)
  rw [hder.deriv]
  field_simp
  ring

/-- The mean cluster size minus two equals (x³ − x)/Y3. -/
theorem mean_cluster_size_sub_two (x ep Y3 D3 : ℝ) (hx : 0 < x) (hep : 0 < ep) (eY3 : Y3 = x + ep * x ^ 2 + x ^ 3)
    (eD3 : D3 = x * deriv (fun x ↦ x + ep * x ^ 2 + x ^ 3) x / Y3) :
    D3 - 2 = (x ^ 3 - x) / Y3 := by
  subst eD3 eY3
  have hder : HasDerivAt (fun x ↦ x + ep * x ^ 2 + x ^ 3) _ x :=
    ((hasDerivAt_id' _).fun_add (((hasDerivAt_id' _).fun_pow 2).const_mul ep)).fun_add ((hasDerivAt_id' _).fun_pow 3)
  rw [hder.deriv]
  field_simp
  ring

/-- At x = 1, the variance of the cluster size over acid molecules, the mean square size minus the square of the mean size, is 2/(2 + ep). -/
theorem cluster_size_variance_at_unit_free_density (ep : ℝ) (hep : 0 < ep) :
    (1 + 4 * ep * 1 ^ 2 + 9 * 1 ^ 3) / (1 + ep * 1 ^ 2 + 1 ^ 3) - (1 * deriv (fun x ↦ x + ep * x ^ 2 + x ^ 3) 1 / (1 + ep * 1 ^ 2 + 1 ^ 3)) ^ 2 = 2 / (2 + ep) := by
  have hder : HasDerivAt (fun x ↦ x + ep * x ^ 2 + x ^ 3) _ 1 :=
    ((hasDerivAt_id' _).fun_add (((hasDerivAt_id' _).fun_pow 2).const_mul ep)).fun_add ((hasDerivAt_id' _).fun_pow 3)
  rw [hder.deriv]
  field_simp
  ring

end DimerShareAndMeanClusterSize
